import Mathlib

/-!
# Apparent order and activation energy of a surface reaction behind a gas film

A precursor crosses a gas film and is consumed at a surface in steady state. The rate per area is r = k·Cₛⁿ = g·(C_b − Cₛ), with surface and bulk concentrations Cₛ and C_b, reaction order n, constant film coefficient g and an Arrhenius rate constant k. u = r/(g·C_b) is the fraction of the bulk concentration lost across the film. mo = ∂ln r/∂ln C_b at fixed temperature is the apparent order, and rsurf = dCₛ/dr at fixed temperature is the incremental surface resistance. The ratio of apparent (fixed C_b) to intrinsic activation energy is (1 − u)/(1 − u + n·u).

For a crowded surface with n = 1/2, k = k₁/(2√K), with growth constant k₁ = A0·exp(−Ek1·x/Rg) and adsorption equilibrium constant K = B0·exp(−Qr·x/Rg). Here x is the reciprocal temperature, Rg the gas constant, and Qr is taken positive.
-/

open Real

namespace ApparentOrderAndActivationEnergyOf

/-- The surface share of the total incremental resistance of film and surface is (1 − u)/(1 − u + n·u). -/
theorem surface_share_of_incremental_resistance (n g u rsurf : ℝ) (hn : 0 < n) (hg : 0 < g) (hu : 0 < u) (hne : 1 / g + rsurf ≠ 0)
    (hne1 : 1 - u + n * u ≠ 0) (ersurf : rsurf = (1 - u) / (n * u * g)) :
    rsurf / (1 / g + rsurf) = (1 - u) / (1 - u + n * u) := by
  subst ersurf
  field_simp
  ring

/-- The ratio of apparent to intrinsic activation energy equals one minus the product of the fractional concentration loss across the film and the apparent order. -/
theorem activation_energy_ratio_from_film_loss_and_apparent_order (n u mo : ℝ) (hn : 0 < n) (hu : 0 < u) (hne : 1 - u + n * u ≠ 0)
    (emo : mo = n / (1 - u + n * u)) :
    (1 - u) / (1 - u + n * u) = 1 - u * mo := by
  subst emo
  grind

/-- For a surface order other than one, the ratio of apparent to intrinsic activation energy equals (1 − mo)/(1 − n). -/
theorem activation_energy_ratio_from_apparent_and_intrinsic_order (n u mo : ℝ) (hn : 0 < n) (hu : 0 < u) (hne : 1 - u + n * u ≠ 0) (hne1 : 1 - n ≠ 0)
    (emo : mo = n / (1 - u + n * u)) :
    (1 - u) / (1 - u + n * u) = (1 - mo) / (1 - n) := by
  subst emo
  grind

/-- At fixed surface order, the derivative of the ratio of apparent to intrinsic activation energy with respect to u is −n/(1 − u + n·u)². -/
theorem deriv_activation_energy_ratio_wrt_film_loss (n u : ℝ) (hn : 0 < n) (hu : 0 < u) (hne : 1 - u + n * u ≠ 0)
    (hne1 : (1 - u + n * u) ^ 2 ≠ 0) :
    deriv (fun u ↦ (1 - u) / (1 - u + n * u)) u = (-n) / (1 - u + n * u) ^ 2 := by
  have hder : HasDerivAt (fun u ↦ (1 - u) / (1 - u + n * u)) _ u :=
    ((hasDerivAt_id' _).const_sub 1).fun_div (((hasDerivAt_id' _).const_sub 1).fun_add ((hasDerivAt_id' _).const_mul n)) hne
  rw [hder.deriv]
  ring

/-- The activation energy of the half-order rate constant k₁/(2√K), taken from its logarithmic slope against reciprocal temperature, is Ek1 − Qr/2. -/
theorem activation_energy_of_half_order_rate_constant (Ek1 Qr x Rg A0 B0 : ℝ) (hEk1 : 0 < Ek1) (hQr : 0 < Qr) (hx : 0 < x) (hRg : 0 < Rg)
    (hA0 : 0 < A0) (hB0 : 0 < B0) :
    (-Rg) * deriv (fun x ↦ log (A0 * exp ((-Ek1) * x / Rg) / (2 * √(B0 * exp ((-Qr) * x / Rg))))) x = Ek1 - Qr / 2 := by
  have hder : HasDerivAt (fun x ↦ log (A0 * exp ((-Ek1) * x / Rg) / (2 * √(B0 * exp ((-Qr) * x / Rg))))) _ x :=
    (((((hasDerivAt_id' _).const_mul (-Ek1)).div_const Rg).exp.const_mul A0).fun_div ((((((hasDerivAt_id' _).const_mul (-Qr)).div_const Rg).exp.const_mul B0).sqrt (by positivity)).const_mul 2) (by positivity)).log (by positivity)
  rw [hder.deriv]
  field_simp
  rw [Real.sq_sqrt (by positivity)]
  ring

end ApparentOrderAndActivationEnergyOf
